import Mathlib

/-!
# Gaussian exponents of a two-dimensional electronic peak in the short-time approximation

Two-level absorbers have stationary Gaussian transition-frequency fluctuations with correlation function C, standard deviation Ds = √C(0), and normalised correlation Mc = C(T)/C(0) at waiting time T, here taken positive. The first and last coherence times, ta and tb, are in units of 1/Ds. In the short-time approximation (C constant over the coherence times), the non-rephasing (+) and rephasing (−) responses are exp[−(ta² + tb² ± 2·Mc·ta·tb)/2]. For Mc < 1, the absorptive peak is proportional to exp(−Phi), where x and y are the excitation and detection angular-frequency detunings. Substituting ta = ρw and tb = ρ(1 − w), with ρ = ta + tb, turns the non-rephasing response into exp(−cp·ρ²/2) and the rephasing response into exp(−cn·ρ²/2). The theorems are algebraic identities for these exponents.
-/

open Real

namespace GaussianExponentsOfATwoDimensional

/-- The quadratic form (ta² + tb² + 2·Mc·ta·tb)/2 of the non-rephasing response separates into the squares of the sum and the difference of the coherence times, with weights (1 + Mc)/4 and (1 − Mc)/4. -/
theorem nonrephasing_exponent_in_sum_and_difference_times (ta tb Mc : ℝ) (hta : 0 < ta) (htb : 0 < tb) (hMc : 0 < Mc) :
    (ta ^ 2 + tb ^ 2 + 2 * Mc * ta * tb) / 2 = ((1 + Mc) * (ta + tb) ^ 2 + (1 - Mc) * (ta - tb) ^ 2) / 4 := by
  ring

/-- For Mc ≠ 1, the diagonal term (x + y)²/(4·Ds²·(1 + Mc)) and the antidiagonal term (x − y)²/(4·Ds²·(1 − Mc)) of the peak's exponent add up to Phi = (x² + y² − 2·Mc·x·y)/(2·Ds²·(1 − Mc²)). -/
theorem peak_exponent_over_common_denominator (Ds x y Mc Phi : ℝ) (hDs : 0 < Ds) (hMc : 0 < Mc) (hne : 2 * Ds ^ 2 * (1 - Mc ^ 2) ≠ 0)
    (hne1 : 4 * Ds ^ 2 * (1 - Mc) ≠ 0)
    (ePhi : Phi = (x ^ 2 + y ^ 2 - 2 * Mc * x * y) / (2 * Ds ^ 2 * (1 - Mc ^ 2))) :
    (x + y) ^ 2 / (4 * Ds ^ 2 * (1 + Mc)) + (x - y) ^ 2 / (4 * Ds ^ 2 * (1 - Mc)) = Phi := by
  subst ePhi
  grind

/-- At the time fractions w and 1 − w, the non-rephasing quadratic form w² + (1 − w)² + 2·Mc·w·(1 − w) equals cp = 1 − 2·(1 − Mc)·w·(1 − w). -/
theorem nonrephasing_quadratic_form_in_time_fraction (Mc w cp : ℝ) (hMc : 0 < Mc) (hw : 0 < w) (ecp : cp = 1 - 2 * (1 - Mc) * w * (1 - w)) :
    w ^ 2 + (1 - w) ^ 2 + 2 * Mc * w * (1 - w) = cp := by
  subst ecp
  ring

/-- At the time fractions w and 1 − w, the rephasing quadratic form w² + (1 − w)² − 2·Mc·w·(1 − w) equals cn = 1 − 2·(1 + Mc)·w·(1 − w). -/
theorem rephasing_quadratic_form_in_time_fraction (Mc w cn : ℝ) (hMc : 0 < Mc) (hw : 0 < w) (ecn : cn = 1 - 2 * (1 + Mc) * w * (1 - w)) :
    w ^ 2 + (1 - w) ^ 2 - 2 * Mc * w * (1 - w) = cn := by
  subst ecn
  ring

end GaussianExponentsOfATwoDimensional
